import Mathlib

/-!
# Absorbance and dead time in a stopped-flow measurement

Two solutions are mixed instantaneously, and X and Y react as X + Y → P + Q, with no product present at mixing. The decadic absorbance Aabs follows Beer's law with path length ell and absorption coefficients eX, eY, eP and eQ of the four species. The concentration of X is x; xz and yz are the concentrations of X and Y just after mixing. At the endpoint X is used up.

Y is in such excess that X decays exponentially with age, with first-order rate constant k. The distance of the absorbance from its endpoint value, taken as positive, is Dz at mixing and Df at the first usable reading. The dead time, which is the age of the liquid at that reading, is then log(Dz / Df) / k, with log the natural logarithm.
-/

open Real

namespace AbsorbanceAndDeadTimeInA

/-- The absorbance minus its endpoint value equals ell · (eX + eY − eP − eQ) · x, and so is proportional to the remaining concentration of X. -/
theorem absorbance_sub_endpoint_eq_mul_concentration (x xz yz ell eX eY eP eQ Aabs : ℝ) (hx : 0 < x) (hxz : 0 < xz) (hyz : 0 < yz)
    (hell : 0 < ell) (heX : 0 < eX) (heY : 0 < eY) (heP : 0 < eP) (heQ : 0 < eQ)
    (eAabs : Aabs = ell * (eX * x + eY * (yz - xz + x) + (eP + eQ) * (xz - x))) :
    Aabs - ell * (eX * 0 + eY * (yz - xz + 0) + (eP + eQ) * (xz - 0)) = ell * (eX + eY - eP - eQ) * x := by
  subst eAabs
  ring

/-- The derivative of the dead time log(Dz / Df) / k with respect to Df, at fixed k and Dz, is −1 / (k · Df). -/
theorem deriv_dead_time_wrt_first_reading (k Dz Df : ℝ) (hk : 0 < k) (hDz : 0 < Dz) (hDf : 0 < Df) :
    deriv (fun Df ↦ log (Dz / Df) / k) Df = (-1) / (k * Df) := by
  have hder : HasDerivAt (fun Df ↦ log (Dz / Df) / k) _ Df :=
    (((hasDerivAt_const _ Dz).fun_div (hasDerivAt_id' _) (by positivity)).log (by positivity)).div_const k
  rw [hder.deriv]
  field_simp
  ring

end AbsorbanceAndDeadTimeInA
